import Mathlib

/-!
# First-order change of a solid's interior permittivity under strain

A dielectric body in an optical resonator is displaced by t·q, where q is a displacement field and t its amplitude. Strain changes the permittivity inside the body, which contributes to the optomechanical frequency shift alongside the moving boundary.

The symbol e1 is the relative permittivity of the unstrained isotropic solid. By definition of the photoelastic tensor p, the inverse permittivity changes by t·(p:S), where S is the symmetrised gradient of q; pS stands for one diagonal component of p:S, treated as a scalar.

For a dilute body, chi is the unstrained susceptibility, so the permittivity is 1 + chi, and y is the dilatation ∇·q per unit amplitude. To first order a volume element grows by the factor 1 + t·y. The susceptibility is assumed proportional to number density and so becomes chi/(1 + t·y). The theorems take e1, pS, chi and y positive.
-/

open Real

namespace FirstOrderChangeOfASolid

/-- For positive e1 and pS, the strained permittivity 1/(1/e1 + t·pS) has derivative −e1²·pS with respect to the displacement amplitude t at t = 0. -/
theorem photoelastic_permittivity_derivative (e1 pS : ℝ) (he1 : 0 < e1) (hpS : 0 < pS) (hne : 1 / e1 + 0 * pS ≠ 0) :
    deriv (fun t ↦ 1 / (1 / e1 + t * pS)) 0 = (-e1 ^ 2) * pS := by
  have hder : HasDerivAt (fun t ↦ 1 / (1 / e1 + t * pS)) _ 0 :=
    (hasDerivAt_const _ 1).fun_div (((hasDerivAt_id' _).mul_const pS).const_add (1 / e1)) (by positivity)
  rw [hder.deriv]
  field_simp
  ring

/-- For positive chi and dilatation y, the susceptibility chi/(1 + t·y) of the expanding dilute body has derivative −chi·y with respect to the displacement amplitude t at t = 0. -/
theorem dilute_susceptibility_derivative_under_dilatation (y chi : ℝ) (hy : 0 < y) (hchi : 0 < chi) (hne : 1 + 0 * y ≠ 0) :
    deriv (fun t ↦ chi / (1 + t * y)) 0 = (-chi) * y := by
  have hder : HasDerivAt (fun t ↦ chi / (1 + t * y)) _ 0 :=
    (hasDerivAt_const _ chi).fun_div (((hasDerivAt_id' _).mul_const y).const_add 1) (by positivity)
  rw [hder.deriv]
  ring

end FirstOrderChangeOfASolid
